import Mathlib

/-!
# Carrier difference and injection delay in coupled semiconductor lasers

A master semiconductor laser injects light into an identical single-mode slave laser. N1 and N2 are the carrier numbers of slave and master, taken at times when both have the same photon number In; rate1 and rate2 are their time derivatives. Carriers are pumped at rate Jp, decay with lifetime Tn, and are consumed by stimulated emission at the rate Gn·(N − Ntr)/(1 + sat·In) per photon, where N is N1 or N2, Gn is the gain coefficient, Ntr the carrier number at zero gain and sat the gain saturation coefficient.

In a second situation, the slave has no feedback of its own and injection holds it below threshold with constant net photon loss rate g0. Its linewidth enhancement factor is al. For an injected field component offset by the angular frequency Om from the reference frequency, the slave field lags in phase by arctan(al + 2·Om/g0).
-/

open Real

namespace CarrierDifferenceAndInjectionDelayIn

/-- At equal photon number, the difference of the two carrier rates is the carrier difference N1 − N2 times −(1/Tn + Gn·In/(1 + sat·In)). -/
theorem carrier_rate_difference_at_equal_photon_number (N1 N2 Ntr Gn sat In Tn Jp rate1 rate2 : ℝ) (hN1 : 0 < N1) (hN2 : 0 < N2)
    (hNtr : 0 < Ntr) (hGn : 0 < Gn) (hsat : 0 < sat) (hIn : 0 < In) (hTn : 0 < Tn)
    (hJp : 0 < Jp) (erate1 : rate1 = Jp - N1 / Tn - Gn * (N1 - Ntr) * In / (1 + sat * In))
    (erate2 : rate2 = Jp - N2 / Tn - Gn * (N2 - Ntr) * In / (1 + sat * In)) :
    rate1 - rate2 = (-(1 / Tn + Gn * In / (1 + sat * In))) * (N1 - N2) := by
  subst erate2 erate1
  ring

/-- The derivative of the slave's phase lag with respect to the frequency offset Om, taken at Om = 0, is 2/(g0·(1 + al²)). This slope is the delay that the slave's response adds for slow envelopes. -/
theorem phase_lag_slope_at_zero_offset (al g0 : ℝ) (hal : 0 < al) (hg0 : 0 < g0) :
    deriv (fun Om ↦ arctan (al + 2 * Om / g0)) 0 = 2 / (g0 * (1 + al ^ 2)) := by
  have hder : HasDerivAt (fun Om ↦ arctan (al + 2 * Om / g0)) _ 0 :=
    ((((hasDerivAt_id' _).const_mul 2).div_const g0).const_add al).arctan
  rw [hder.deriv]
  field_simp
  ring

end CarrierDifferenceAndInjectionDelayIn
